import Mathlib

/-!
# Sublimation flux of AlF₃ across a heater–showerhead gap

AlF₃ sublimes from a heater, crosses a nearly isothermal gap of carrier gas as a dilute vapour, and condenses on a cooler showerhead. Both faces are flat, covered with AlF₃ and emit diffusely; the state is steady.

Ls is the gap width, Ds the vapour's diffusion coefficient, v its mean molecular speed, a the sticking probability on both faces, n1 and n2 the saturation number densities at the hot and cold face, and Js the net molecular flux from hot to cold. Each face has resistance R = (4/v)(1/a − 1/2).

Balancing sublimation and sticking gives the departing and arriving fluxes: v·n1/4 − (1/a − 1)Js and v·n1/4 − Js/a at the hot face, v·n2/4 + (1/a − 1)Js and v·n2/4 + Js/a at the cold face. With relaxation-time collisions, the two-stream approximation gives the flux (n1 − n2)/(Ls/Ds + 2R). The theorems are algebraic identities between these expressions.
-/

open Real

namespace SublimationFluxOfAlfAcrossA

/-- The saturation density difference n1 − n2 divided by the series resistance of the gas and the two faces, Ls/Ds + 2R, equals (v/4)(n1 − n2) divided by the sum of the dimensionless resistances 2/a − 1 of the faces and v·Ls/(4·Ds) of the gas. -/
theorem series_resistance_flux_eq_dimensionless_resistance_form (v Ls Ds n1 n2 a : ℝ) (hv : 0 < v) (hLs : 0 < Ls) (hDs : 0 < Ds) (hn1 : 0 < n1)
    (hn2 : 0 < n2) (ha : 0 < a) (hne : Ls / Ds + 8 / v * (1 / a - 1 / 2) ≠ 0)
    (hne1 : 2 / a - 1 + v * Ls / (4 * Ds) ≠ 0) :
    (n1 - n2) / (Ls / Ds + 8 / v * (1 / a - 1 / 2)) = v / 4 * (n1 - n2) / (2 / a - 1 + v * Ls / (4 * Ds)) := by
  grind

/-- At the hot face, the square of the departing flux minus the square of the arriving flux, all divided by v/2, equals Js·(n1 − Js·R), where R is the resistance of one face. -/
theorem hot_face_difference_of_squared_fluxes (v n1 Js a : ℝ) (hv : 0 < v) (hn1 : 0 < n1) (hJs : 0 < Js) (ha : 0 < a) :
    ((v * n1 / 4 - (1 / a - 1) * Js) ^ 2 - (v * n1 / 4 - Js / a) ^ 2) / (v / 2) = Js * (n1 - Js * (4 / v) * (1 / a - 1 / 2)) := by
  field_simp
  ring

/-- At the cold face, the square of the arriving flux minus the square of the departing flux, all divided by v/2, equals Js·(n2 + Js·R), where R is the resistance of one face. -/
theorem cold_face_difference_of_squared_fluxes (v n2 Js a : ℝ) (hv : 0 < v) (hn2 : 0 < n2) (hJs : 0 < Js) (ha : 0 < a) :
    ((v * n2 / 4 + Js / a) ^ 2 - (v * n2 / 4 + (1 / a - 1) * Js) ^ 2) / (v / 2) = Js * (n2 + Js * (4 / v) * (1 / a - 1 / 2)) := by
  field_simp
  ring

end SublimationFluxOfAlfAcrossA
